import Mathlib

/-!
# Electrode screening in the equivalent oxide thickness of a capacitor: error propagation and interface layers

A planar capacitor has two identical metal electrodes with local, linear Thomas-Fermi screening. Its equivalent oxide thickness (EOT), es/C, with C the capacitance per area and es the absolute permittivity of SiO₂, is linear in oxide thickness, with true intercept aa and slope bb. Thicknesses overstated by dd and capacitances multiplied by 1+gg (an area error) give the recorded intercept (aa−bb·dd)/(1+gg).

With single-electrode EOT tms, screening length l and elementary charge q, the metal has absolute background permittivity es·l/tms and Fermi-level density of states es/(q²·l·tms). The errors of l and tms are independent, with relative standard deviations vl and vm respectively.

In the last theorem, dd is instead the thickness of a layer at each interface, counted in the oxide thickness; ki, ko and kr are the relative permittivities of layer, oxide and SiO₂.
-/

open Real

namespace ElectrodeScreeningInTheEquivalentOxide

/-- With no area error, the derivative of the recorded intercept with respect to the thickness offset dd, at dd = 0, is −bb. -/
theorem intercept_sensitivity_to_thickness_offset (aa bb : ℝ) (haa : 0 < aa) (hbb : 0 < bb) :
    deriv (fun dd ↦ (aa - bb * dd) / (1 + 0)) 0 = -bb := by
  have hder : HasDerivAt (fun dd ↦ (aa - bb * dd) / (1 + 0)) _ 0 :=
    (((hasDerivAt_id' _).const_mul bb).const_sub aa).div_const (1 + 0)
  rw [hder.deriv]
  ring

/-- With no thickness offset, the derivative of the recorded intercept with respect to the relative area error gg, at gg = 0, is −aa. -/
theorem intercept_sensitivity_to_area_error (aa bb : ℝ) (haa : 0 < aa) (hbb : 0 < bb) :
    deriv (fun gg ↦ (aa - bb * 0) / (1 + gg)) 0 = -aa := by
  have hder : HasDerivAt (fun gg ↦ (aa - bb * 0) / (1 + gg)) _ 0 :=
    (hasDerivAt_const _ (aa - bb * 0)).fun_div ((hasDerivAt_id' _).const_add 1) (by positivity)
  rw [hder.deriv]
  ring

/-- The first-order contributions of the errors of l and tms to the logarithm of the background permittivity have squares that sum to vl² + vm². -/
theorem relative_variance_of_background_permittivity (l es tms vl vm : ℝ) (hl : 0 < l) (hes : 0 < es) (htms : 0 < tms) (hvl : 0 < vl)
    (hvm : 0 < vm) :
    (l * deriv (fun l ↦ log (es * l / tms)) l * vl) ^ 2 + (tms * deriv (fun tms ↦ log (es * l / tms)) tms * vm) ^ 2 = vl ^ 2 + vm ^ 2 := by
  have hder1 : HasDerivAt (fun l ↦ log (es * l / tms)) _ l :=
    (((hasDerivAt_id' _).const_mul es).div_const tms).log (by positivity)
  have hder2 : HasDerivAt (fun tms ↦ log (es * l / tms)) _ tms :=
    ((hasDerivAt_const _ (es * l)).fun_div (hasDerivAt_id' _) (by positivity)).log (by positivity)
  rw [hder1.deriv, hder2.deriv]
  field_simp
  ring

/-- The first-order contributions of the errors of l and tms to the logarithm of the density of states have squares that sum to vl² + vm². -/
theorem relative_variance_of_density_of_states (l es q tms vl vm : ℝ) (hl : 0 < l) (hes : 0 < es) (hq : 0 < q) (htms : 0 < tms)
    (hvl : 0 < vl) (hvm : 0 < vm) :
    (l * deriv (fun l ↦ log (es / (q ^ 2 * l * tms))) l * vl) ^ 2 + (tms * deriv (fun tms ↦ log (es / (q ^ 2 * l * tms))) tms * vm) ^ 2 = vl ^ 2 + vm ^ 2 := by
  have hder1 : HasDerivAt (fun l ↦ log (es / (q ^ 2 * l * tms))) _ l :=
    ((hasDerivAt_const _ es).fun_div (((hasDerivAt_id' _).const_mul (q ^ 2)).mul_const tms) (by positivity)).log (by positivity)
  have hder2 : HasDerivAt (fun tms ↦ log (es / (q ^ 2 * l * tms))) _ tms :=
    ((hasDerivAt_const _ es).fun_div ((hasDerivAt_id' _).const_mul (q ^ 2 * l)) (by positivity)).log (by positivity)
  rw [hder1.deriv, hder2.deriv]
  field_simp
  ring

/-- The first-order expression for the covariance of the logarithms of the background permittivity and the density of states, with independent errors in l and tms, equals vm² − vl². -/
theorem covariance_of_log_permittivity_and_log_density_of_states (l es q tms vl vm : ℝ) (hl : 0 < l) (hes : 0 < es) (hq : 0 < q) (htms : 0 < tms)
    (hvl : 0 < vl) (hvm : 0 < vm) :
    l ^ 2 * deriv (fun l ↦ log (es * l / tms)) l * deriv (fun l ↦ log (es / (q ^ 2 * l * tms))) l * vl ^ 2 + tms ^ 2 * deriv (fun tms ↦ log (es * l / tms)) tms * deriv (fun tms ↦ log (es / (q ^ 2 * l * tms))) tms * vm ^ 2 = vm ^ 2 - vl ^ 2 := by
  have hder1 : HasDerivAt (fun l ↦ log (es * l / tms)) _ l :=
    (((hasDerivAt_id' _).const_mul es).div_const tms).log (by positivity)
  have hder2 : HasDerivAt (fun l ↦ log (es / (q ^ 2 * l * tms))) _ l :=
    ((hasDerivAt_const _ es).fun_div (((hasDerivAt_id' _).const_mul (q ^ 2)).mul_const tms) (by positivity)).log (by positivity)
  have hder3 : HasDerivAt (fun tms ↦ log (es * l / tms)) _ tms :=
    ((hasDerivAt_const _ (es * l)).fun_div (hasDerivAt_id' _) (by positivity)).log (by positivity)
  have hder4 : HasDerivAt (fun tms ↦ log (es / (q ^ 2 * l * tms))) _ tms :=
    ((hasDerivAt_const _ es).fun_div ((hasDerivAt_id' _).const_mul (q ^ 2 * l)) (by positivity)).log (by positivity)
  rw [hder1.deriv, hder2.deriv, hder3.deriv, hder4.deriv]
  field_simp
  ring

/-- When two interface layers, each of thickness dd, replace a thickness 2·dd of oxide, the summed EOT of oxide, layers and electrodes, extrapolated to zero total dielectric thickness, is 2·tms + 2·kr·dd·(1/ki − 1/ko). -/
theorem intercept_with_interface_layers (tms dd ki ko kr : ℝ) (htms : 0 < tms) (hdd : 0 < dd) (hki : 0 < ki) (hko : 0 < ko)
    (hkr : 0 < kr) :
    kr * ((0 - 2 * dd) / ko + 2 * dd / ki) + 2 * tms = 2 * tms + 2 * kr * dd * (1 / ki - 1 / ko) := by
  ring

end ElectrodeScreeningInTheEquivalentOxide
